import Mathlib

/-!
# Bounds on the electron yield per photon from the photon transfer slope

In a CCD, an absorbed ultraviolet photon can release several electron–hole pairs. Photon numbers are Poisson distributed, the pair numbers n of the photons are independent with a common distribution, all electrons are collected, and the readout is linear. The slope of signal variance against mean signal, divided by the slope for visible light with one pair per photon, is then r = ⟨n²⟩/⟨n⟩. If n is an integer from 1 to Mx, with Mx ≥ 2 and r < 3, the mean yield m = ⟨n⟩ satisfies Mx/(Mx + 1 − r) ≤ m ≤ 2/(3 − r). The theorems evaluate these bounds for two yield distributions. In the first, p is the probability that a photon releases two pairs instead of one. In the second, q is the probability that it releases Mx pairs instead of one.
-/

open Real

namespace BoundsOnTheElectronYieldPer

/-- If a photon releases two pairs with probability p and otherwise one, the upper bound 2/(3 − r) equals the mean yield 1 + p. -/
theorem upper_yield_bound_eq_mean_for_one_or_two_pairs (p : ℝ) (hp : 0 < p) (hne : 3 - (1 + 3 * p) / (1 + p) ≠ 0) :
    2 / (3 - (1 + 3 * p) / (1 + p)) = 1 + p := by
  field_simp
  ring

/-- If a photon releases Mx pairs with probability q and otherwise one, the lower bound Mx/(Mx + 1 − r) equals the mean yield 1 + (Mx − 1)q. -/
theorem lower_yield_bound_eq_mean_for_one_or_max_pairs (Mx q : ℝ) (hMx : 0 < Mx) (hq : 0 < q)
    (hne : Mx + 1 - (1 + (Mx ^ 2 - 1) * q) / (1 + (Mx - 1) * q) ≠ 0)
    (hne1 : 1 + (Mx - 1) * q ≠ 0) :
    Mx / (Mx + 1 - (1 + (Mx ^ 2 - 1) * q) / (1 + (Mx - 1) * q)) = 1 + (Mx - 1) * q := by
  grind

end BoundsOnTheElectronYieldPer
